import Mathlib

/-!
# Reaction quotient of a gas–solid reaction when a gas is added

Ideal gases react with pure solids at fixed temperature and pressure. The reaction quotient Q contains the gases alone.

In the general case, n1, n2, n3 and n4 are the amounts of four gases and N is their total. The first three have stoichiometric numbers v1, v2 and v3 (positive for products, negative for reactants), with sum dv; the fourth takes no part in the reaction. D is N times the derivative of ln Q with respect to the extent of reaction.

For C(s) + H2O(g) = CO(g) + H2(g), nw, nc and nh are the amounts of H2O, CO and H2, Nw is their total, and q is the pressure divided by the standard pressure. Here Q = nc·nh·q/(nw·Nw).
-/

open Real

namespace ReactionQuotientOfAGasSolid

/-- For three reacting gases and one inert gas, D equals the sum, weighted by mole fraction, of the squares of each gas's stoichiometric number divided by its mole fraction, minus dv. -/
theorem extent_coefficient_eq_weighted_sum_of_squares (n1 n2 n3 n4 v1 v2 v3 N dv D : ℝ) (hn1 : 0 < n1) (hn2 : 0 < n2) (hn3 : 0 < n3)
    (hn4 : 0 < n4) (eN : N = n1 + n2 + n3 + n4) (edv : dv = v1 + v2 + v3)
    (eD : D = v1 ^ 2 * N / n1 + v2 ^ 2 * N / n2 + v3 ^ 2 * N / n3 - dv ^ 2) :
    n1 / N * (v1 * N / n1 - dv) ^ 2 + n2 / N * (v2 * N / n2 - dv) ^ 2 + n3 / N * (v3 * N / n3 - dv) ^ 2 + n4 / N * dv ^ 2 = D := by
  subst eD edv eN
  field_simp
  ring

/-- The derivative of ln Q with respect to the amount of steam, at fixed amounts of CO and H2, is minus the sum of one and the reciprocal of the steam mole fraction, divided by the total amount of gas. -/
theorem deriv_log_quotient_wrt_steam_amount (q nw nc nh Nw : ℝ) (hq : 0 < q) (hnw : 0 < nw) (hnc : 0 < nc) (hnh : 0 < nh)
    (eNw : Nw = nw + nc + nh) :
    deriv (fun nw ↦ log (nc * nh * q / (nw * (nw + nc + nh)))) nw = (-(Nw / nw + 1)) / Nw := by
  subst eNw
  have hder : HasDerivAt (fun nw ↦ log (nc * nh * q / (nw * (nw + nc + nh)))) _ nw :=
    ((hasDerivAt_const _ (nc * nh * q)).fun_div ((hasDerivAt_id' _).fun_mul (((hasDerivAt_id' _).add_const nc).add_const nh)) (by positivity)).log (by positivity)
  rw [hder.deriv]
  field_simp
  ring

end ReactionQuotientOfAGasSolid
